import Mathlib

/-!
# Algebraic steps for pair coherent states and cat states on the su(1,1) ladder

Oscillator modes of a trapped ion form an su(1,1) ladder with lowering operator K₋|n⟩ = √(n(n + ν))|n−1⟩. For two modes with lowering operators a and b, K₋ = ab and ν is the fixed difference of their quanta. In an eigenstate of K₋ whose eigenvalue has modulus r, the rung number has mean n̄ and variance V = r² − n̄² − νn̄, and D = 2V − n̄ obeys r dD/dr = 4r² − 2V(4n̄ + 2ν + 1). For one mode, K₋ = a²/2 takes N quanta to N − 2 with squared matrix element N(N − 1)/4, and rung n holds N = 2n or N = 2n + 1 quanta. These relations are premises. In the theorems, nu is ν, nb is n̄, and n is the rung number, treated as a real variable.
-/

open Real

namespace AlgebraicStepsForPairCoherentStates

/-- For ν > 0 and n̄ > 0, inserting V = n̄/2 and r² = n̄² + (ν + 1/2)n̄, the values at a zero of D, into the expression 4r² − 2V(4n̄ + 2ν + 1) for r dD/dr gives (2ν + 1)n̄. -/
theorem slope_expression_at_fano_factor_one_half (nu nb : ℝ) (hnu : 0 < nu) (hnb : 0 < nb) :
    4 * (nb ^ 2 + (nu + 1 / 2) * nb) - 2 * (nb / 2) * (4 * nb + 2 * nu + 1) = (2 * nu + 1) * nb := by
  ring

/-- The squared matrix element 2n(2n − 1)/4 of a²/2 on the state with 2n quanta equals the ladder form n(n + ν) with ν = −1/2. -/
theorem even_squared_matrix_element_has_ladder_form (n : ℝ) :
    2 * n * (2 * n - 1) / 4 = n * (n - 1 / 2) := by
  ring

/-- The squared matrix element (2n + 1)(2n)/4 of a²/2 on the state with 2n + 1 quanta equals the ladder form n(n + ν) with ν = 1/2. -/
theorem odd_squared_matrix_element_has_ladder_form (n : ℝ) :
    (2 * n + 1) * (2 * n) / 4 = n * (n + 1 / 2) := by
  ring

end AlgebraicStepsForPairCoherentStates
